import Mathlib

/-!
# Retention time of a memory node that fails after two electron losses

A gain cell's storage node loses electrons singly, at random, without memory or return. It starts in state 0 (freshly written) and passes through state 1 (one electron lost, bit valid) to the absorbing state 2 (failed). The state probabilities are P₀, P₁, P₂; the retention time is the time to reach state 2.

For a constant loss rate λ, u = λt is the reduced time, t being the time since the write. The master equation is dP₀/du = −P₀, dP₁/du = P₀ − P₁, dP₂/du = P₁.

For state-dependent rates, a is the loss rate in state 0 and b that in state 1, so dP₀/dt = −aP₀ and dP₁/dt = aP₀ − bP₁. The retention time, a sum of two independent exponential waiting times, has mean 1/a + 1/b and variance 1/a² + 1/b². Its relative jitter is the standard deviation divided by the mean.
-/

open Real

namespace RetentionTimeOfAMemoryNode

/-- For a constant loss rate and u > 0, P₁ = u·exp(−u) satisfies dP₁/du = P₀ − P₁ with P₀ = exp(−u). -/
theorem one_loss_probability_solves_master_equation (u : ℝ) (hu : 0 < u) :
    deriv (fun u ↦ u * exp (-u)) u = exp (-u) - u * exp (-u) := by
  have hder : HasDerivAt (fun u ↦ u * exp (-u)) _ u :=
    (hasDerivAt_id' _).fun_mul (hasDerivAt_id' _).fun_neg.exp
  rw [hder.deriv]
  ring

/-- For a constant loss rate and u > 0, the derivative of the failure probability P₂ = 1 − (1 + u)·exp(−u) with respect to u equals P₁ = u·exp(−u). -/
theorem failure_probability_derivative_eq_one_loss_probability (u : ℝ) (hu : 0 < u) :
    deriv (fun u ↦ 1 - (1 + u) * exp (-u)) u = u * exp (-u) := by
  have hder : HasDerivAt (fun u ↦ 1 - (1 + u) * exp (-u)) _ u :=
    (((hasDerivAt_id' _).const_add 1).fun_mul (hasDerivAt_id' _).fun_neg.exp).const_sub 1
  rw [hder.deriv]
  ring

/-- For distinct positive loss rates a and b and t > 0, P₁ = a·(exp(−at) − exp(−bt))/(b − a) satisfies dP₁/dt = aP₀ − bP₁ with P₀ = exp(−at). -/
theorem one_loss_probability_solves_master_equation_for_unequal_rates (t a b : ℝ) (ht : 0 < t) (ha : 0 < a) (hb : 0 < b) (hne : b - a ≠ 0) :
    deriv (fun t ↦ a * (exp ((-a) * t) - exp ((-b) * t)) / (b - a)) t = a * exp ((-a) * t) - b * a * (exp ((-a) * t) - exp ((-b) * t)) / (b - a) := by
  have hder : HasDerivAt (fun t ↦ a * (exp ((-a) * t) - exp ((-b) * t)) / (b - a)) _ t :=
    ((((hasDerivAt_id' _).const_mul (-a)).exp.fun_sub ((hasDerivAt_id' _).const_mul (-b)).exp).const_mul a).div_const (b - a)
  rw [hder.deriv]
  field_simp
  ring

/-- For positive loss rates a and b, the squared relative jitter, given by the variance 1/a² + 1/b² divided by the square of the mean 1/a + 1/b, equals 1/2 + ((a − b)/(a + b))²/2. -/
theorem squared_jitter_eq_half_plus_half_squared_rate_asymmetry (a b : ℝ) (ha : 0 < a) (hb : 0 < b) :
    (1 / a ^ 2 + 1 / b ^ 2) / (1 / a + 1 / b) ^ 2 = 1 / 2 + ((a - b) / (a + b)) ^ 2 / 2 := by
  field_simp
  ring

end RetentionTimeOfAMemoryNode
